import Mathlib

/-!
# Relaxation time of the barrier to oxygen nucleation in silicon

Unstrained spherical oxide nuclei form in silicon from a dilute, ideal, supersaturated solution of interstitial oxygen. Their free energy has a volume and an interface term. Attachment is diffusion limited, with a stationary diffusion field.

Cb is the distant oxygen concentration, Ci that in solution at the interface, Cq that in the oxide. Dq is the oxygen diffusivity, sg the interface energy per area, kT the thermal energy, and L = ln(Cb/solubility) > 0. r is the nucleus radius and rho the distance from its centre.

The hypotheses supply the expressions for the critical radius rcs, the number ncs of oxygen atoms in the critical nucleus, its attachment rate Bcs, the squared Zeldovich factor Z2s, and the barrier height gs in units of kT. The barrier relaxation time is 1/(2π·Z2s·Bcs). The critical region, where the parabolic barrier lies within kT of its top, has half-width δ = 1/√(π·Z2s).
-/

open Real

namespace RelaxationTimeOfTheBarrierTo

/-- For the concentration profile Cb − (Cb − Ci)·r/rho, the inward Fick current through a sphere of radius rho, 4π·rho²·Dq times the radial derivative of the profile, equals 4π·r·Dq·(Cb − Ci), independent of rho. -/
theorem diffusion_current_independent_of_distance (r rho Dq Cb Ci : ℝ) (hr : 0 < r) (hrho : 0 < rho) (hDq : 0 < Dq) (hCb : 0 < Cb)
    (hCi : 0 < Ci) :
    4 * π * rho ^ 2 * Dq * deriv (fun rho ↦ Cb - (Cb - Ci) * r / rho) rho = 4 * π * r * Dq * (Cb - Ci) := by
  have hder : HasDerivAt (fun rho ↦ Cb - (Cb - Ci) * r / rho) _ rho :=
    ((hasDerivAt_const _ ((Cb - Ci) * r)).fun_div (hasDerivAt_id' _) (by positivity)).const_sub Cb
  rw [hder.deriv]
  field_simp
  ring

/-- The barrier relaxation time 1/(2π·Z2s·Bcs) equals 4·sg²/(Cq·Dq·Cb·(kT)²·L³). -/
theorem relaxation_time_in_terms_of_interface_energy (Cq sg kT L Dq Cb rcs Bcs ncs Z2s : ℝ) (hCq : 0 < Cq) (hsg : 0 < sg) (hkT : 0 < kT)
    (hL : 0 < L) (hDq : 0 < Dq) (hCb : 0 < Cb) (ercs : rcs = 2 * sg / (Cq * kT * L))
    (eBcs : Bcs = 4 * π * rcs * Dq * Cb) (encs : ncs = 4 * π * Cq * rcs ^ 3 / 3)
    (eZ2s : Z2s = L / (6 * π * ncs)) :
    1 / (2 * π * Z2s * Bcs) = 4 * sg ^ 2 / (Cq * Dq * Cb * kT ^ 2 * L ^ 3) := by
  subst eZ2s encs eBcs ercs
  field_simp
  ring

/-- The quantity π·Z2s·ncs², which is the squared ratio of the critical size to the half-width of the critical region, equals gs/3, one third of the barrier height in units of kT. -/
theorem critical_size_over_half_width_squared_eq_third_of_barrier (Cq sg kT L rcs ncs Z2s gs : ℝ) (hCq : 0 < Cq) (hsg : 0 < sg) (hkT : 0 < kT) (hL : 0 < L)
    (ercs : rcs = 2 * sg / (Cq * kT * L)) (encs : ncs = 4 * π * Cq * rcs ^ 3 / 3)
    (eZ2s : Z2s = L / (6 * π * ncs)) (egs : gs = ncs * L / 2) :
    π * Z2s * ncs ^ 2 = gs / 3 := by
  subst egs eZ2s encs ercs
  field_simp
  ring

end RelaxationTimeOfTheBarrierTo
